import Mathlib

/-!
# Confinement-induced resonance in a waveguide: weak coupling, pole and frequency scaling

Two atoms of equal mass (reduced mass μ) move freely along a waveguide with transverse harmonic angular frequency ω⊥ and transverse length a⊥ = √(ħ/(μω⊥)). Their zero-range interaction has scattering length a, here positive. The premise is that, in the transverse ground state at vanishing longitudinal wavenumber, the one-dimensional coupling is g_1D = ħω⊥a⊥G(x), with G(x) = 2x/(1 − C0·x) and x = a/a⊥. Physically C0 = −ζ(1/2) ≈ 1.4604; the theorems allow any positive C0. The resonance is the pole at x = 1/C0.

Gx denotes G(x), and t = x − 1/C0 is the offset from the pole. Further, w = ω⊥ and b = a√(μ/ħ), so that x = b√w, and gw = w/(1 − C0·b·√w) is g_1D/(2ħa).
-/

open Real

namespace ConfinementInducedResonanceInAWaveguide

/-- For x > 0 away from the pole, the weak-coupling approximation 2x(1 + C0·x) has a relative error of exactly (C0·x)², measured against the full dimensionless coupling Gx. -/
theorem weak_coupling_first_correction_relative_error (x C0 Gx : ℝ) (hx : 0 < x) (hC0 : 0 < C0) (hne : 1 - C0 * x ≠ 0) (hne1 : Gx ≠ 0)
    (eGx : Gx = 2 * x / (1 - C0 * x)) :
    1 - 2 * x * (1 + C0 * x) / Gx = (C0 * x) ^ 2 := by
  subst eGx
  field_simp
  ring

/-- At x = 1/C0 + t with t > 0, above the resonance, the dimensionless coupling G equals exactly the pole term −2/(C0²·t) plus the constant −2/C0. -/
theorem coupling_above_resonance_eq_pole_plus_constant (t C0 : ℝ) (ht : 0 < t) (hC0 : 0 < C0) (hne : 1 - C0 * (1 / C0 + t) ≠ 0) :
    2 * (1 / C0 + t) / (1 - C0 * (1 / C0 + t)) = (-2) / (C0 ^ 2 * t) - 2 / C0 := by
  field_simp
  ring

/-- At fixed b > 0 and away from the pole, the local exponent of the coupling in the transverse angular frequency, (w/gw)·d(gw)/dw, equals 1 + C0·x/(2(1 − C0·x)) with x = b√w. -/
theorem local_exponent_of_coupling_in_trap_frequency (C0 w b gw : ℝ) (hC0 : 0 < C0) (hw : 0 < w) (hb : 0 < b) (hne : 1 - C0 * b * √w ≠ 0)
    (hne1 : gw ≠ 0) (hne2 : 2 * (1 - C0 * b * √w) ≠ 0) (egw : gw = w / (1 - C0 * b * √w)) :
    w * deriv (fun w ↦ w / (1 - C0 * b * √w)) w / gw = 1 + C0 * b * √w / (2 * (1 - C0 * b * √w)) := by
  subst egw
  have hder : HasDerivAt (fun w ↦ w / (1 - C0 * b * √w)) _ w :=
    (hasDerivAt_id' _).fun_div ((((hasDerivAt_id' _).sqrt (by positivity)).const_mul (C0 * b)).const_sub 1) hne
  rw [hder.deriv]
  grind

end ConfinementInducedResonanceInAWaveguide
